import Mathlib

/-!
# Queue time at a polisher with irregular deliveries: the characteristic cubic

A polisher processes lots one at a time, first come, first served. Processing takes 2τ with probability qq (a second pass) and τ otherwise. The gap between deliveries is 3τ with probability pp and τ otherwise. All these times are independent. Process time minus gap is then +τ, 0, −τ or −2τ, with respective probabilities a = qq(1 − pp), b₀ = (1 − qq)(1 − pp), b₁ = qq·pp and b₂ = (1 − qq)pp.

Let T(k) be the stationary probability that a lot waits at least kτ. For k ≥ 1, Lindley's recursion gives T(k) = a·T(k−1) + b₀·T(k) + b₁·T(k+1) + b₂·T(k+2). The variable zz is the ratio in the trial form T(k) = zzᵏ, which turns this recurrence into a cubic equation. The theorems are algebraic identities for this cubic, with pp, qq and zz taken positive.
-/

open Real

namespace QueueTimeAtAPolisherWith

/-- The characteristic cubic a + b₀·zz + b₁·zz² + b₂·zz³ − zz of the recurrence for the queue-time tail probabilities factors into (zz − 1) times the quadratic b₂·zz² + (b₁ + b₂)·zz − a. -/
theorem queue_tail_cubic_factorization (pp qq zz : ℝ) (hpp : 0 < pp) (hqq : 0 < qq) (hzz : 0 < zz) :
    qq * (1 - pp) + (1 - qq) * (1 - pp) * zz + qq * pp * zz ^ 2 + (1 - qq) * pp * zz ^ 3 - zz = (zz - 1) * ((1 - qq) * pp * zz ^ 2 + (qq * pp + (1 - qq) * pp) * zz - qq * (1 - pp)) := by
  ring

/-- At zz = 1 the quadratic factor, b₂ + (b₁ + b₂) − a, equals 2·pp − qq. This is the mean slack per lot (mean gap minus mean process time) in units of τ. -/
theorem quadratic_factor_at_one_eq_scaled_mean_slack (pp qq : ℝ) (hpp : 0 < pp) (hqq : 0 < qq) :
    (1 - qq) * pp + (qq * pp + (1 - qq) * pp) - qq * (1 - pp) = 2 * pp - qq := by
  ring

end QueueTimeAtAPolisherWith
